import Mathlib

/-!
# Gibbs energy of a germanium nanocrystal oxidising in silica

A spherical, incompressible germanium crystal in silica exchanges atoms by the reaction Ge + O₂ → GeO₂ (dissolved). Temperature, total pressure, oxygen pressure and GeO₂ activity are fixed, and the silica stores no elastic energy.

The crystal has radius r and volume v per atom, so it contains 4πr³/(3v) atoms. The constant gam is the energy per area of its interface with the silica. The Gibbs energy change per atom when bulk germanium oxidises, without any interface contribution, is s, taken as positive. Gr is the Gibbs energy with the crystal present minus that after its complete oxidation. The derivative of this Gibbs energy with respect to the number of atoms in the crystal is 2·gam·v/r − s. It vanishes at the radius rs, where s = 2·gam·v/rs.
-/

open Real

namespace GibbsEnergyOfAGermaniumNanocrystal

/-- Given the first derivative 2·gam·v/r − s, the second derivative of the Gibbs energy with respect to the number of atoms in the crystal is −gam·v²/(2πr⁴). It is written as the derivative of 2·gam·v/r − s with respect to r, divided by that of the number of atoms. -/
theorem gibbs_energy_second_derivative_in_atom_number (r v gam s : ℝ) (hr : 0 < r) (hv : 0 < v) (hgam : 0 < gam) (hs : 0 < s)
    (hne : deriv (fun r ↦ 4 * π * r ^ 3 / (3 * v)) r ≠ 0) :
    deriv (fun r ↦ 2 * gam * v / r - s) r / deriv (fun r ↦ 4 * π * r ^ 3 / (3 * v)) r = (-gam) * v ^ 2 / (2 * π * r ^ 4) := by
  have hder1 : HasDerivAt (fun r ↦ 2 * gam * v / r - s) _ r :=
    ((hasDerivAt_const _ (2 * gam * v)).fun_div (hasDerivAt_id' _) (by positivity)).sub_const s
  have hder2 : HasDerivAt (fun r ↦ 4 * π * r ^ 3 / (3 * v)) _ r :=
    (((hasDerivAt_id' _).fun_pow 3).const_mul (4 * π)).div_const (3 * v)
  rw [hder1.deriv, hder2.deriv]
  field_simp
  ring

/-- Complete oxidation of the crystal changes the Gibbs energy by the number of its atoms times s − 3·gam·v/r. -/
theorem gibbs_energy_change_of_complete_oxidation (r v gam s Gr : ℝ) (hr : 0 < r) (hv : 0 < v) (hgam : 0 < gam) (hs : 0 < s)
    (eGr : Gr = 4 * π * gam * r ^ 2 - 4 * π * s * r ^ 3 / (3 * v)) :
    -Gr = 4 * π * r ^ 3 / (3 * v) * (s - 3 * gam * v / r) := by
  subst eGr
  field_simp
  ring

/-- With s = 2·gam·v/rs, the Gibbs energy at radius rs minus that at radius r equals 4π·gam·(r − rs)²·(2r + rs)/(3rs). -/
theorem gibbs_energy_difference_factorised (r v gam rs : ℝ) (hr : 0 < r) (hv : 0 < v) (hgam : 0 < gam) (hrs : 0 < rs) :
    4 * π * gam * rs ^ 2 - 4 * π * (2 * gam * v / rs) * rs ^ 3 / (3 * v) - (4 * π * gam * r ^ 2 - 4 * π * (2 * gam * v / rs) * r ^ 3 / (3 * v)) = 4 * π * gam * (r - rs) ^ 2 * (2 * r + rs) / (3 * rs) := by
  field_simp
  ring

/-- For rs = 2r/3, the factorised Gibbs energy difference between the radii rs and r equals 16π·gam·r²/27. -/
theorem gibbs_energy_difference_at_two_thirds_radius (r gam : ℝ) (hr : 0 < r) (hgam : 0 < gam) :
    4 * π * gam * (r - 2 * r / 3) ^ 2 * (2 * r + 2 * r / 3) / (3 * (2 * r / 3)) = 16 * π * gam * r ^ 2 / 27 := by
  field_simp
  ring

end GibbsEnergyOfAGermaniumNanocrystal
